import Mathlib

/-!
# Counting shortest breakdown paths in an oxide with open side walls

In a percolation model of oxide breakdown, the oxide is cut into cubic cells, L by L in the plane and n layers deep. A defective cell conducts to the cell directly above it and the eight around that one. Open side walls remove steps leaving the array. A shortest path between the electrodes has one cell per layer.

The following counts are taken as given. Two layers with periodic walls have 9L² shortest paths (L ≥ 3). Open walls give (uᵀTⁿ⁻¹u)² paths, where u is the column of L ones and T is the L by L tridiagonal matrix of ones. For L ≥ 4, Tu = (2, 3, …, 3, 2) and T²u = (5, 8, 9, …, 9, 8, 5).

The theorems are algebraic identities in L, the number of cells along one side, treated as a positive real number.
-/

open Real

namespace CountingShortestBreakdownPathsInAn

/-- The sum 2(2·5 + 3·8) + 3·9(L − 4) equals 27L − 40. For L ≥ 4 this sum is the scalar product of Tu and T²u, whose square is the path count for four layers with open walls. -/
theorem four_layer_one_direction_sum_eq (L : ℝ) (hL : 0 < L) :
    2 * (2 * 5 + 3 * 8) + 3 * 9 * (L - 4) = 27 * L - 40 := by
  ring

/-- For two layers with open walls and L ≥ 2, the contributions of (L − 2)² interior cells with 9 upper neighbours each, 4(L − 2) edge cells with 6 each and 4 corner cells with 4 each add up to (3L − 2)². -/
theorem two_layer_interior_edge_corner_sum_eq_square (L : ℝ) (hL : 0 < L) :
    9 * (L - 2) ^ 2 + 6 * 4 * (L - 2) + 4 * 4 = (3 * L - 2) ^ 2 := by
  ring

/-- The difference between 9L² and (3L − 2)², the two-layer path counts for periodic and open side walls when L ≥ 3, equals 4(3L − 1). -/
theorem two_layer_periodic_minus_open_count_eq (L : ℝ) (hL : 0 < L) :
    9 * L ^ 2 - (3 * L - 2) ^ 2 = 4 * (3 * L - 1) := by
  ring

end CountingShortestBreakdownPathsInAn
